import Mathlib

/-!
# Three-phase triangles and tie lines in a ternary isothermal section

An isothermal section of a ternary system such as Pd–Ga–As, at fixed pressure, is a triangle of compositions with the three elements at its corners. Here b is the number of binary compounds, which lie inside the sides, and t is the number of ternary compounds, which lie inside the section; both enter the theorems as positive real numbers. Each phase has one fixed composition and is strictly stable against mixtures of the others, and no more than three phases share one set of equilibrium chemical potentials. The section then divides into 1 + b + 2t three-phase triangles that meet edge to edge, with the phases as vertices. Of the triangle edges, b + 3 lie on the border, and the others are the interior tie lines.
-/

open Real

namespace ThreePhaseTrianglesAndTieLines

/-- Three times the number of triangles, 1 + b + 2t, minus the number of border edges, b + 3, and then halved, equals b + 3t, the number of interior tie lines. -/
theorem interior_tie_line_count_from_triangle_edges (b t : ℝ) (hb : 0 < b) (ht : 0 < t) :
    (3 * (1 + b + 2 * t) - (b + 3)) / 2 = b + 3 * t := by
  ring

/-- For 3 + b + t phases as vertices, b + 3 border edges, b + 3t interior tie lines and 1 + b + 2t triangles, the number of vertices minus edges plus triangles is 1. -/
theorem vertices_sub_edges_add_triangles_eq_one (b t : ℝ) (hb : 0 < b) (ht : 0 < t) :
    3 + b + t - (b + 3 + (b + 3 * t)) + (1 + b + 2 * t) = 1 := by
  ring

end ThreePhaseTrianglesAndTieLines
